import Mathlib

/-!
# Phonons leaving a partly specular wall of a wire

Heat flows steadily along a wire whose temperature varies only along its axis. The phonons are isotropic, with a single mean free path L, and are treated in the relaxation-time approximation. A wall reflects the fraction p of them specularly and the rest diffusely. The relative deviation is the phonons' deviation from local equilibrium divided by its bulk value for the same direction. Each wall is taken as an infinite plane with no other wall within reach, so phonons arrive at it with relative deviation 1. Specular reflection preserves this value, and diffusely reflected phonons leave with 0. At path length x from the last wall, measured along the trajectory, the relative deviation is then 1 − (1 − p)·exp(−x/L).
-/

open Real

namespace PhononsLeavingAPartlySpecularWall

/-- The relative deviation 1 − (1 − p)·exp(−x/L) satisfies the Boltzmann equation along a trajectory: L times its derivative with respect to x equals 1 minus the relative deviation. -/
theorem relative_deviation_satisfies_boltzmann_equation (x L p : ℝ) (hx : 0 < x) (hL : 0 < L) (hp : 0 < p) :
    L * deriv (fun x ↦ 1 - (1 - p) * exp ((-x) / L)) x = 1 - (1 - (1 - p) * exp ((-x) / L)) := by
  have hder : HasDerivAt (fun x ↦ 1 - (1 - p) * exp ((-x) / L)) _ x :=
    (((hasDerivAt_id' _).fun_neg.div_const L).exp.const_mul (1 - p)).const_sub 1
  rw [hder.deriv]
  field_simp
  ring

/-- At path length zero from the wall, the expression for the relative deviation equals the specular fraction p. -/
theorem relative_deviation_at_wall_eq_specular_fraction (L p : ℝ) (hL : 0 < L) (hp : 0 < p) :
    1 - (1 - p) * exp ((-0) / L) = p := by
  norm_num

end PhononsLeavingAPartlySpecularWall
